import Mathlib

/-!
# Fitting one exponential to the transient of two traps with close emission rates

Two traps emit with equal amplitudes at rates e₀(1 ± d/2), where e₀ is the mean rate and d the rate difference divided by e₀. The theorems use q = d²/4. In the dimensionless time x = e₀t, the normalised, baseline-free transient is F(x) = exp(−x) cosh(xd/2). It is fitted by a single exponential b·exp(−rx), minimising the integral of the squared residual over x ≥ 0, for 0 < q < 1/3. With the best amplitude b at each relative rate r, this integral is

Q(r) = (2 − q)/(4(1 − q)) − 2r(1 + r)²/((1 + r)² − q)².

Q is stationary where the cubic p(u) = u³ − 2u² + 3qu − 2q vanishes, with u = 1 + r. These expressions are taken as given. The theorems evaluate them at r = 1 − q, that is u = 2 − q, which approximates the best rate for small q.
-/

open Real

namespace FittingOneExponentialToTheTransient

/-- For q > 0, the cubic p(u) = u³ − 2u² + 3qu − 2q takes the value q²(1 − q) at u = 2 − q, which corresponds to the relative rate r = 1 − q. -/
theorem stationarity_cubic_at_approximate_best_rate (q : ℝ) (hq : 0 < q) :
    (2 - q) ^ 3 - 2 * (2 - q) ^ 2 + 3 * q * (2 - q) - 2 * q = q ^ 2 * (1 - q) := by
  ring

/-- For q > 0 and nonzero denominators, the expression Q(r) for the integrated squared residual of the single-exponential fit equals q²(2 − q)/(4(1 − q)(4 − q)²) at the relative rate r = 1 − q. -/
theorem squared_residual_at_approximate_best_rate (q : ℝ) (hq : 0 < q) (hne : 4 * (1 - q) ≠ 0) (hne1 : ((1 + (1 - q)) ^ 2 - q) ^ 2 ≠ 0)
    (hne2 : 4 * (1 - q) * (4 - q) ^ 2 ≠ 0) :
    (2 - q) / (4 * (1 - q)) - 2 * (1 - q) * (1 + (1 - q)) ^ 2 / ((1 + (1 - q)) ^ 2 - q) ^ 2 = q ^ 2 * (2 - q) / (4 * (1 - q) * (4 - q) ^ 2) := by
  grind

end FittingOneExponentialToTheTransient
